import Mathlib

/-!
# Sensitivity of tilt variance to pulse length in a magnetic memory cell

A magnetic memory cell with a perpendicular easy axis receives a write pulse of two current levels, 1.5 and 2.5 times the threshold current, each held for the same time. The variable x is the duration of one level divided by the relaxation time of the magnetisation.

The small tilt of the magnetisation is assumed to start in thermal equilibrium and to follow linear dynamics, with white, isotropic noise independent of current. The variance gain is the variance of a tilt component at the end of the pulse divided by its equilibrium value before the pulse. In this model it is 3 exp(4x) − (4/3) exp(3x) − 2/3 with the low level first, and (5/3) exp(4x) + (4/3) exp(x) − 2 with the high level first. Its logarithmic sensitivity is x times the derivative of its natural logarithm with respect to x.
-/

open Real

namespace SensitivityOfTiltVarianceToPulse

/-- For x > 0 and a nonzero variance gain, the logarithmic sensitivity of the gain with the low current level first is x (12 exp(4x) − 4 exp(3x)) divided by the gain. -/
theorem log_sensitivity_of_variance_gain_low_level_first (x : ℝ) (hx : 0 < x) (hne : 3 * exp (4 * x) - 4 / 3 * exp (3 * x) - 2 / 3 ≠ 0) :
    x * deriv (fun x ↦ log (3 * exp (4 * x) - 4 / 3 * exp (3 * x) - 2 / 3)) x = x * (12 * exp (4 * x) - 4 * exp (3 * x)) / (3 * exp (4 * x) - 4 / 3 * exp (3 * x) - 2 / 3) := by
  have hder : HasDerivAt (fun x ↦ log (3 * exp (4 * x) - 4 / 3 * exp (3 * x) - 2 / 3)) _ x :=
    (((((hasDerivAt_id' _).const_mul 4).exp.const_mul 3).fun_sub (((hasDerivAt_id' _).const_mul 3).exp.const_mul (4 / 3))).sub_const (2 / 3)).log hne
  rw [hder.deriv]
  ring

/-- For x > 0 and a nonzero variance gain, the logarithmic sensitivity of the gain with the high current level first is x ((20/3) exp(4x) + (4/3) exp(x)) divided by the gain. -/
theorem log_sensitivity_of_variance_gain_high_level_first (x : ℝ) (hx : 0 < x) (hne : 5 / 3 * exp (4 * x) + 4 / 3 * exp x - 2 ≠ 0) :
    x * deriv (fun x ↦ log (5 / 3 * exp (4 * x) + 4 / 3 * exp x - 2)) x = x * (20 / 3 * exp (4 * x) + 4 / 3 * exp x) / (5 / 3 * exp (4 * x) + 4 / 3 * exp x - 2) := by
  have hder : HasDerivAt (fun x ↦ log (5 / 3 * exp (4 * x) + 4 / 3 * exp x - 2)) _ x :=
    (((((hasDerivAt_id' _).const_mul 4).exp.const_mul (5 / 3)).fun_add ((hasDerivAt_id' _).exp.const_mul (4 / 3))).sub_const 2).log hne
  rw [hder.deriv]
  ring

end SensitivityOfTiltVarianceToPulse
